import Mathlib

/-!
# Image intensity and order amplitudes of a three-beam grating

A thin binary grating with clear spaces of width m at pitch p (0 < m < p, at wafer scale) is imaged with coherent, monochromatic axial light, polarized parallel to the lines. An aberration-free lens passes only the diffraction orders 0 and ±1, with equal transmission. A = m/p is the amplitude of order 0 and B = sin(πm/p)/π that of each first order. At distance x from the centre of a space, u = 2πx/p. Out of focus, both first orders have the phase −phi relative to order 0. In units of the clear-field intensity, the image intensity is I = A² + 4AB cos phi cos u + 4B² cos² u. With y = πm/p, the amplitude ratio is B/A = sin y / y.
-/

open Real

namespace ImageIntensityAndOrderAmplitudesOf

/-- The difference I − A² between the image intensity and the intensity of order 0 alone is the product of 4B cos u and A cos phi + B cos u. -/
theorem intensity_sub_order_zero_intensity_factors (A B u phi : ℝ) (hA : 0 < A) (hB : 0 < B) (hu : 0 < u) (hphi : 0 < phi) :
    4 * A * B * cos phi * cos u + 4 * B ^ 2 * (cos u) ^ 2 = 4 * B * cos u * (A * cos phi + B * cos u) := by
  ring

/-- The derivative of the amplitude ratio B/A = sin y / y with respect to y is (y cos y − sin y)/y² for positive y. -/
theorem deriv_amplitude_ratio (y : ℝ) (hy : 0 < y) :
    deriv (fun y ↦ sin y / y) y = (y * cos y - sin y) / y ^ 2 := by
  have hder : HasDerivAt (fun y ↦ sin y / y) _ y :=
    (hasDerivAt_id' _).sin.fun_div (hasDerivAt_id' _) (by positivity)
  rw [hder.deriv]
  ring

end ImageIntensityAndOrderAmplitudesOf
